import Mathlib

/-!
# Throttling loss in a vapour-compression refrigeration cycle

A pure refrigerant evaporates at absolute temperature t1 and condenses at t2. Isentropic compression of a wet mixture ends at saturated vapour; saturated liquid leaves the condenser and passes an adiabatic throttle. The liquid is incompressible with constant specific heat capacity cl, and its compression work is neglected except in the last theorem.

Per unit mass, L is the condensation heat at t2, qS the cooling, L − qS the compressor work, and dS the throttling penalty: the evaporator inlet enthalpy with the throttle minus that with an isentropic expander.

In dimensionless form, y = (t2 − t1)/t1, lam = cl·t1/L, d = dS/L, and et is the coefficient of performance (cooling over work) divided by its Carnot value t1/(t2 − t1). The specific volumes of the liquid and the saturated vapour are vf and vg.
-/

open Real

namespace ThrottlingLossInAVapourCompression

/-- The compressor work is the reversible work for the same cooling, qS·(t2 − t1)/t1, plus the condenser temperature t2 times the entropy dS/t1 generated in the throttle. -/
theorem compressor_work_eq_reversible_work_add_throttling_loss (t1 t2 L cl dS qS : ℝ) (ht1 : 0 < t1) (ht2 : 0 < t2) (hL : 0 < L) (hcl : 0 < cl)
    (edS : dS = cl * (t2 - t1 - t1 * log (t2 / t1))) (eqS : qS = L * t1 / t2 - dS) :
    L - qS = qS * (t2 - t1) / t1 + t2 * dS / t1 := by
  subst eqS edS
  field_simp
  ring

/-- The entropy given off in the condenser, L/t2, exceeds the entropy taken up in the evaporator, qS/t1, by the throttling penalty divided by the evaporator temperature. -/
theorem cycle_entropy_balance_eq_penalty_div_evaporator_temperature (t1 t2 L cl dS qS : ℝ) (ht1 : 0 < t1) (ht2 : 0 < t2) (hL : 0 < L) (hcl : 0 < cl)
    (edS : dS = cl * (t2 - t1 - t1 * log (t2 / t1))) (eqS : qS = L * t1 / t2 - dS) :
    L / t2 - qS / t1 = (-dS) / t1 * (-1) := by
  subst eqS edS
  field_simp
  ring

/-- The fraction of the Carnot coefficient of performance equals the factor by which throttling lowers the cooling, 1 − (1 + y)·d, divided by the factor by which it raises the net work, 1 + (1 + y)·d/y, both relative to the cycle with an isentropic expander. -/
theorem carnot_fraction_eq_cooling_factor_div_work_factor (y lam d et : ℝ) (hy : 0 < y) (hlam : 0 < lam) (hne : y / (1 + y) + d ≠ 0)
    (hne1 : 1 + (1 + y) * d / y ≠ 0) (ed : d = lam * (y - log (1 + y)))
    (eet : et = y * (1 / (1 + y) - d) / (y / (1 + y) + d)) :
    et = (1 - (1 + y) * d) / (1 + (1 + y) * d / y) := by
  subst eet ed
  field_simp

/-- With the liquid compression work included, the expression 1/(1 + vf/(vg − vf)) for the Carnot fraction in the limit of vanishing temperature lift equals one minus the ratio of the liquid to the vapour specific volume. -/
theorem small_lift_carnot_fraction_in_specific_volumes (vf vg : ℝ) (hvf : 0 < vf) (hvg : 0 < vg) (hne : 1 + vf / (vg - vf) ≠ 0)
    (hne1 : vg - vf ≠ 0) :
    1 / (1 + vf / (vg - vf)) = 1 - vf / vg := by
  grind

end ThrottlingLossInAVapourCompression
